import Mathlib

/-!
# Dimer Adsorption on the Bethe Lattice and in Mean Field: Two Rate Equations

A diatomic gas adsorbs dissociatively on an initially empty lattice. Each vacant pair of neighbouring sites fills at the rate k, one atom per site, and the atoms neither move nor desorb. The variable x is the dimensionless time kt, with t the time since the start.

On the Bethe lattice, an infinite tree, z is the number of neighbours of each site. The probability that a connected cluster of sites is vacant is taken to depend only on the cluster's size, and qB is the factor by which it changes when the cluster grows by one site.

For the linear chain, where each site has two neighbours, the mean-field approximation replaces the probability of a vacant pair by the square of the probability that a single site is vacant. This single-site probability is then 1/(1 + 2x).
-/

open Real

namespace DimerAdsorptionOnTheBetheLattice

/-- The vacancy ratio qB = exp(−x)/[1 + (z − 2)(1 − exp(−x))] satisfies the rate equation dqB/dx = −qB − (z − 2)qB² at any x > 0 where the denominator is not zero. -/
theorem bethe_vacancy_ratio_satisfies_rate_equation (x z qB : ℝ) (hx : 0 < x) (hz : 0 < z) (hne : 1 + (z - 2) * (1 - exp (-x)) ≠ 0)
    (eqB : qB = exp (-x) / (1 + (z - 2) * (1 - exp (-x)))) :
    deriv (fun x ↦ exp (-x) / (1 + (z - 2) * (1 - exp (-x)))) x = (-qB) - (z - 2) * qB ^ 2 := by
  subst eqB
  have hder : HasDerivAt (fun x ↦ exp (-x) / (1 + (z - 2) * (1 - exp (-x)))) _ x :=
    (hasDerivAt_id' _).fun_neg.exp.fun_div ((((hasDerivAt_id' _).fun_neg.exp.const_sub 1).const_mul (z - 2)).const_add 1) hne
  rw [hder.deriv]
  field_simp

/-- The mean-field vacancy probability 1/(1 + 2x) of a chain site has a derivative with respect to x equal to −2 times its own square, for x > 0. -/
theorem mean_field_chain_vacancy_satisfies_rate_equation (x : ℝ) (hx : 0 < x) :
    deriv (fun x ↦ 1 / (1 + 2 * x)) x = (-2) * (1 / (1 + 2 * x)) ^ 2 := by
  have hder : HasDerivAt (fun x ↦ 1 / (1 + 2 * x)) _ x :=
    (hasDerivAt_const _ 1).fun_div (((hasDerivAt_id' _).const_mul 2).const_add 1) (by positivity)
  rw [hder.deriv]
  field_simp
  ring

end DimerAdsorptionOnTheBetheLattice
